import Mathlib

/-!
# Becke fuzzy cells with atomic size adjustment for two centres

Becke's weights divide space among atoms. For nuclei A and B a distance R apart, a point at distances r_A and r_B from them has coordinate μ = (r_A − r_B)/R, written x. The cell function of A is (1 − pₖ)/2, where pₖ is p(μ) = 3μ/2 − μ³/2 iterated k times. With y = 1 − μ, the symbols g1, g2, g3 are the deviations 1 − pₖ(μ) for k = 1, 2, 3.

The size adjustment replaces μ by nu = μ + a(1 − μ²). Here a = (1 − ch²)/(4·ch), clamped to [−1/2, 1/2], and ch is A's size parameter divided by B's. The pair boundary is nu = 0.

On the axis between the nuclei, t = r_A/R, so μ = 2t − 1. There q = (1 + nu)/2, and wA is A's weight for k = 1, which for two centres equals its cell function.
-/

open Real

namespace BeckeFuzzyCellsWithAtomicSize

/-- For a > 0, the deviation of the size-adjusted coordinate from 1 factorises as 1 − nu = (1 − x)(1 − a(1 + x)). -/
theorem one_sub_adjusted_coordinate_factorises (x a nu : ℝ) (ha : 0 < a) (enu : nu = x + a * (1 - x ^ 2)) :
    1 - nu = (1 - x) * (1 - a * (1 + x)) := by
  subst enu
  ring

/-- At μ = 1 − y with y > 0, one application of p leaves the deviation 1 − p(μ) = y²(3 − y)/2. -/
theorem deviation_after_one_iteration (y g1 : ℝ) (hy : 0 < y) (eg1 : g1 = y ^ 2 * (3 - y) / 2) :
    1 - (3 * (1 - y) / 2 - (1 - y) ^ 3 / 2) = g1 := by
  subst eg1
  ring

/-- At μ = 1 − y with y > 0, the deviation 1 − p₃(μ) equals the result of applying the map g ↦ g²(3 − g)/2 three times to y. -/
theorem deviation_after_three_iterations (y g1 g2 g3 : ℝ) (hy : 0 < y) (eg1 : g1 = y ^ 2 * (3 - y) / 2)
    (eg2 : g2 = g1 ^ 2 * (3 - g1) / 2) (eg3 : g3 = g2 ^ 2 * (3 - g2) / 2) :
    1 - (3 * (3 * (3 * (1 - y) / 2 - (1 - y) ^ 3 / 2) / 2 - (3 * (1 - y) / 2 - (1 - y) ^ 3 / 2) ^ 3 / 2) / 2 - (3 * (3 * (1 - y) / 2 - (1 - y) ^ 3 / 2) / 2 - (3 * (1 - y) / 2 - (1 - y) ^ 3 / 2) ^ 3 / 2) ^ 3 / 2) = g3 := by
  subst eg3 eg2 eg1
  ring

/-- For ch > 0 and the unclamped value a = (1 − ch²)/(4·ch), the size-adjusted coordinate vanishes at μ = (ch − 1)/(ch + 1), which on the axis between the nuclei is the point with r_A/r_B = ch. -/
theorem adjusted_coordinate_vanishes_at_size_ratio (ch : ℝ) (hch : 0 < ch) :
    (ch - 1) / (ch + 1) + (1 - ch ^ 2) / (4 * ch) * (1 - ((ch - 1) / (ch + 1)) ^ 2) = 0 := by
  field_simp
  ring

/-- For t > 0 and a > 0, the size-adjusted cell function of A with one iteration, taken at μ = 2t − 1, equals wA = 1 − 3q² + 2q³ with q = t(1 + 2a(1 − t)). -/
theorem one_iteration_axis_weight_closed_form (t a q wA : ℝ) (ht : 0 < t) (ha : 0 < a) (eq : q = t * (1 + 2 * a * (1 - t)))
    (ewA : wA = 1 - 3 * q ^ 2 + 2 * q ^ 3) :
    (1 - (3 * (2 * t - 1 + a * (1 - (2 * t - 1) ^ 2)) / 2 - (2 * t - 1 + a * (1 - (2 * t - 1) ^ 2)) ^ 3 / 2)) / 2 = wA := by
  subst ewA eq
  ring

/-- At the clamp a = −1/2 and for t > 0, the weight 1 − 3q² + 2q³ with q = t(1 + 2a(1 − t)) reduces to 1 − 3t⁴ + 2t⁶. -/
theorem axis_weight_at_lower_clamp (t : ℝ) (ht : 0 < t) :
    1 - 3 * (t * (1 + 2 * ((-1) / 2) * (1 - t))) ^ 2 + 2 * (t * (1 + 2 * ((-1) / 2) * (1 - t))) ^ 3 = 1 - 3 * t ^ 4 + 2 * t ^ 6 := by
  ring

end BeckeFuzzyCellsWithAtomicSize
